import Mathlib

/-!
# Anti-Stokes and Stokes scattering rates and phonon balance in optomechanical sideband thermometry

A laser at detuning Δ (laser minus cavity frequency) drives a cavity with energy decay rate k, coupled with linearised strength g to a mechanical mode of angular frequency Om and energy decay rate y. The optical bath is empty, the mechanical bath has occupation n, and m is the mean phonon number. Gx = 4g²/(k+y) is the scattering rate; Cx and Cs both denote the cooperativity 4g²/(ky). For y ≪ k, Fermi's golden rule gives anti-Stokes and Stokes fluxes A₊m and A₋(m+1), with weights A± = g²k/((Δ±Om)²+k²/4). The anti-Stokes run uses Δ = −Om and the Stokes run Δ = +Om, with equal g. The ratio of off-resonant to resonant weight is ep; Nbal and NbalS are the steady phonon numbers in the anti-Stokes and Stokes runs, respectively. The rate expressions are premises; the theorems check the algebra.
-/

open Real

namespace AntiStokesAndStokesScatteringRates

/-- The damping terms of the photon–phonon correlation, −k/2 from cavity loss, −y(n+1)/2 from phonon loss and +yn/2 from phonon gain, add up to −(k+y)/2, independent of the bath occupation. -/
theorem correlation_damping_terms_sum (k y n : ℝ) (hk : 0 < k) (hy : 0 < y) (hn : 0 < n) :
    (-k) / 2 - y * (n + 1) / 2 + y * n / 2 = (-(k + y)) / 2 := by
  ring

/-- Phonon loss to the bath at rate y(n+1)m and gain from it at rate yn(m+1) combine to the net rate −y(m−n). -/
theorem net_phonon_exchange_with_bath (y n m : ℝ) (hy : 0 < y) (hn : 0 < n) (hm : 0 < m) :
    (-y) * (n + 1) * m + y * n * (m + 1) = (-y) * (m - n) := by
  ring

/-- The scattering rate multiplied by the sum of the cavity and mechanical lifetimes, 1/k + 1/y, equals the cooperativity. -/
theorem cooperativity_from_scattering_rate (g k y Cx Gx : ℝ) (hg : 0 < g) (hk : 0 < k) (hy : 0 < y) (eCx : Cx = 4 * g ^ 2 / (k * y))
    (eGx : Gx = 4 * g ^ 2 / (k + y)) :
    Gx * (1 / k + 1 / y) = Cx := by
  subst eGx eCx
  field_simp
  ring

/-- At Δ = 0 the anti-Stokes and Stokes weights are equal. -/
theorem sideband_weights_equal_at_zero_detuning (g k Om : ℝ) (hg : 0 < g) (hk : 0 < k) (hOm : 0 < Om)
    (hne : (0 + Om) ^ 2 + k ^ 2 / 4 ≠ 0) (hne1 : (0 - Om) ^ 2 + k ^ 2 / 4 ≠ 0) :
    g ^ 2 * k / ((0 + Om) ^ 2 + k ^ 2 / 4) = g ^ 2 * k / ((0 - Om) ^ 2 + k ^ 2 / 4) := by
  ring

/-- At Δ = −Om the anti-Stokes weight equals the mechanical decay rate times the cooperativity. -/
theorem resonant_anti_stokes_weight_eq_damping_mul_cooperativity (g k y Om Cx : ℝ) (hg : 0 < g) (hk : 0 < k) (hy : 0 < y) (hOm : 0 < Om)
    (hne : ((-Om) + Om) ^ 2 + k ^ 2 / 4 ≠ 0) (eCx : Cx = 4 * g ^ 2 / (k * y)) :
    g ^ 2 * k / (((-Om) + Om) ^ 2 + k ^ 2 / 4) = y * Cx := by
  subst eCx
  field_simp
  ring

/-- At Δ = +Om the Stokes weight equals the mechanical decay rate times the cooperativity. -/
theorem resonant_stokes_weight_eq_damping_mul_cooperativity (g k y Om Cx : ℝ) (hg : 0 < g) (hk : 0 < k) (hy : 0 < y) (hOm : 0 < Om)
    (hne : (Om - Om) ^ 2 + k ^ 2 / 4 ≠ 0) (eCx : Cx = 4 * g ^ 2 / (k * y)) :
    g ^ 2 * k / ((Om - Om) ^ 2 + k ^ 2 / 4) = y * Cx := by
  subst eCx
  field_simp
  ring

/-- At Δ = −Om the off-resonant Stokes weight divided by the resonant anti-Stokes weight is 1/(1 + (4·Om/k)²). -/
theorem off_resonant_weight_ratio_in_anti_stokes_run (g k Om : ℝ) (hg : 0 < g) (hk : 0 < k) (hOm : 0 < Om)
    (hne : g ^ 2 * k / (((-Om) + Om) ^ 2 + k ^ 2 / 4) ≠ 0)
    (hne1 : ((-Om) - Om) ^ 2 + k ^ 2 / 4 ≠ 0) (hne2 : ((-Om) + Om) ^ 2 + k ^ 2 / 4 ≠ 0) :
    g ^ 2 * k / (((-Om) - Om) ^ 2 + k ^ 2 / 4) / (g ^ 2 * k / (((-Om) + Om) ^ 2 + k ^ 2 / 4)) = 1 / (1 + (4 * Om / k) ^ 2) := by
  field_simp
  ring

/-- With anti-Stokes weight y·Cs and Stokes weight ep·y·Cs, the phonon number Nbal = (n + ep·Cs)/(1 + (1−ep)·Cs) satisfies the balance between Stokes heating, anti-Stokes cooling and exchange with the bath. -/
theorem phonon_number_satisfies_balance_in_anti_stokes_run (y n ep Cs Nbal : ℝ) (hy : 0 < y) (hn : 0 < n) (hep : 0 < ep) (hCs : 0 < Cs)
    (hne : 1 + (1 - ep) * Cs ≠ 0) (eNbal : Nbal = (n + ep * Cs) / (1 + (1 - ep) * Cs)) :
    ep * y * Cs * (Nbal + 1) + y * n = y * Cs * Nbal + y * Nbal := by
  subst eNbal
  grind

/-- At Δ = +Om the off-resonant anti-Stokes weight divided by the resonant Stokes weight is 1/(1 + (4·Om/k)²). -/
theorem off_resonant_weight_ratio_in_stokes_run (g k Om : ℝ) (hg : 0 < g) (hk : 0 < k) (hOm : 0 < Om)
    (hne : g ^ 2 * k / ((Om - Om) ^ 2 + k ^ 2 / 4) ≠ 0)
    (hne1 : (Om - Om) ^ 2 + k ^ 2 / 4 ≠ 0) :
    g ^ 2 * k / ((Om + Om) ^ 2 + k ^ 2 / 4) / (g ^ 2 * k / ((Om - Om) ^ 2 + k ^ 2 / 4)) = 1 / (1 + (4 * Om / k) ^ 2) := by
  field_simp
  ring

/-- With Stokes weight y·Cs and anti-Stokes weight ep·y·Cs, the value given by NbalS + 1 = (n + 1 + ep·Cs)/(1 − (1−ep)·Cs) satisfies the balance between Stokes heating, anti-Stokes cooling and exchange with the bath, provided the denominator is nonzero. -/
theorem phonon_number_satisfies_balance_in_stokes_run (y n ep Cs NbalS : ℝ) (hy : 0 < y) (hn : 0 < n) (hep : 0 < ep) (hCs : 0 < Cs)
    (hne : 1 - (1 - ep) * Cs ≠ 0)
    (eNbalS : NbalS = (n + 1 + ep * Cs) / (1 - (1 - ep) * Cs) - 1) :
    y * Cs * (NbalS + 1) + y * n = ep * y * Cs * NbalS + y * NbalS := by
  subst eNbalS
  grind

/-- For the balance values of the two runs, Nbal/(NbalS + 1), which is the ratio of their resonant anti-Stokes and Stokes fluxes, equals (n + ep·Cs)/(n + 1 + ep·Cs) times (1 − (1−ep)·Cs)/(1 + (1−ep)·Cs), provided the denominators are nonzero. -/
theorem sideband_ratio_with_off_resonant_scattering (n ep Cs Nbal NbalS : ℝ) (hn : 0 < n) (hep : 0 < ep) (hCs : 0 < Cs)
    (hne : 1 + (1 - ep) * Cs ≠ 0) (hne1 : 1 - (1 - ep) * Cs ≠ 0) (hne2 : NbalS + 1 ≠ 0)
    (eNbal : Nbal = (n + ep * Cs) / (1 + (1 - ep) * Cs))
    (eNbalS : NbalS = (n + 1 + ep * Cs) / (1 - (1 - ep) * Cs) - 1) :
    Nbal / (NbalS + 1) = (n + ep * Cs) / (n + 1 + ep * Cs) * (1 - (1 - ep) * Cs) / (1 + (1 - ep) * Cs) := by
  subst eNbalS eNbal
  grind

end AntiStokesAndStokesScatteringRates
